import Mathlib

/-!
# Gate capacitance and threshold-voltage sensitivity of a ballistic GaN sheet

A gate controls a GaN sheet with one parabolic subband and ballistic transport at zero temperature. The sheet charge per area is Cs(V − ε/q), where Cs is the insulator capacitance per area, V the overdrive, ε the Fermi energy above the subband edge and q the elementary charge. In equilibrium this charge equals Cq·ε/q, with Cq the quantum capacitance per area, so ε/q = V·Cs/(Cs + Cq).

In saturation, with current J and reference current J₀, the quantity (J/J₀)^(2/3) equals (V_G − V_T)/V₀, for gate voltage V_G, threshold V_T and voltage scale V₀. A least-squares line is fitted to four readings with mean gate voltage Vm. For one reading, y is (J/J₀)^(2/3) and w = (V_G − Vm)/Σ(V_G − Vm)² is its slope weight. Over the other three, ys sums these values and bs sums weight times value. Thus 1/V₀ = w·y + bs and V_T = Vm − V₀(y + ys)/4.
-/

open Real

namespace GateCapacitanceAndThresholdVoltageSensitivity

/-- For positive Cs, Cq and V, the derivative of the equilibrium sheet charge Cs(V − V·Cs/(Cs + Cq)) with respect to the overdrive V is Cs·Cq/(Cs + Cq), the series combination of the insulator and quantum capacitances. -/
theorem equilibrium_gate_capacitance_is_series_combination (Cs Cq V : ℝ) (hCs : 0 < Cs) (hCq : 0 < Cq) (hV : 0 < V) :
    deriv (fun V ↦ Cs * (V - V * Cs / (Cs + Cq))) V = Cs * Cq / (Cs + Cq) := by
  have hder : HasDerivAt (fun V ↦ Cs * (V - V * Cs / (Cs + Cq))) _ V :=
    ((hasDerivAt_id' _).fun_sub (((hasDerivAt_id' _).mul_const Cs).div_const (Cs + Cq))).const_mul Cs
  rw [hder.deriv]
  field_simp
  ring

/-- For positive y, ys, w, bs and Vm, the derivative of the fitted threshold voltage V_T with respect to one reading's value y, with the other readings fixed, is −V₀[1/4 − w(Vm − V_T)], where V₀ = 1/(w·y + bs). -/
theorem fitted_threshold_derivative_wrt_one_reading (y ys w bs Vm : ℝ) (hy : 0 < y) (hys : 0 < ys) (hw : 0 < w) (hbs : 0 < bs) (hVm : 0 < Vm) :
    deriv (fun y ↦ Vm - (y + ys) / (4 * (w * y + bs))) y = (-(1 / 4 - w * (y + ys) / (4 * (w * y + bs)))) / (w * y + bs) := by
  have hder : HasDerivAt (fun y ↦ Vm - (y + ys) / (4 * (w * y + bs))) _ y :=
    (((hasDerivAt_id' _).add_const ys).fun_div ((((hasDerivAt_id' _).const_mul w).add_const bs).const_mul 4) (by positivity)).const_sub Vm
  rw [hder.deriv]
  field_simp

end GateCapacitanceAndThresholdVoltageSensitivity
